import Mathlib

/-!
# Thinning of a spinning liquid film under outward surface stress

A thin, uniform Newtonian liquid film of thickness y lies on a horizontal wafer turning at angular velocity w. The liquid has constant density rh and viscosity eta, does not slip on the wafer and does not evaporate. Inertia and the Coriolis force are neglected. At distance r from the axis, an outward shear stress sg·r acts on the film surface; sg is constant. The height above the wafer is z.

The film thins according to dy/dt = −a·y³ − b·y², with a = 2·rh·w²/(3·eta) for rotation and b = sg/eta for the surface stress. The times per unit of thickness lost are x = 1/(a·y³) for rotation alone and p = 1/(b·y²) for surface stress alone. The number lam is a constant weight.
-/

open Real

namespace ThinningOfASpinningLiquidFilm

/-- For the radial velocity composed of a centrifugal parabola and a stress-driven linear part, the viscosity times the derivative with respect to height, taken at the film surface, equals the imposed shear stress sg·r. -/
theorem velocity_profile_satisfies_surface_stress_condition (y r w rh eta sg : ℝ) (hy : 0 < y) (hr : 0 < r) (hw : 0 < w) (hrh : 0 < rh)
    (heta : 0 < eta) (hsg : 0 < sg) :
    eta * deriv (fun z ↦ rh * w ^ 2 * r * (y * z - z ^ 2 / 2) / eta + sg * r * z / eta) y = sg * r := by
  have hder : HasDerivAt (fun z ↦ rh * w ^ 2 * r * (y * z - z ^ 2 / 2) / eta + sg * r * z / eta) _ y :=
    (((((hasDerivAt_id' _).const_mul y).fun_sub (((hasDerivAt_id' _).fun_pow 2).div_const 2)).const_mul (rh * w ^ 2 * r)).div_const eta).fun_add (((hasDerivAt_id' _).const_mul (sg * r)).div_const eta)
  rw [hder.deriv]
  field_simp
  ring

/-- The ratio b/a, the thickness at which surface stress and rotation contribute equally to thinning, equals 3·sg/(2·rh·w²). -/
theorem crossover_thickness_from_stress_and_rotation (w rh eta sg : ℝ) (hw : 0 < w) (hrh : 0 < rh) (heta : 0 < eta) (hsg : 0 < sg) :
    sg / eta / (2 * rh * w ^ 2 / (3 * eta)) = 3 * sg / (2 * rh * w ^ 2) := by
  field_simp

/-- The reciprocal of the combined thinning rate, 1/(y²·(a·y + b)), splits into partial fractions with denominators proportional to y², y and a·y + b. -/
theorem partial_fractions_of_reciprocal_thinning_rate (y a b : ℝ) (hy : 0 < y) (ha : 0 < a) (hb : 0 < b) :
    1 / (y ^ 2 * (a * y + b)) = 1 / (b * y ^ 2) - a / (b ^ 2 * y) + a ^ 2 / (b ^ 2 * (a * y + b)) := by
  field_simp
  ring

/-- The derivative of 1/(b·y) − (a/b²)·ln(a + b/y) with respect to the thickness y is −1/(a·y³ + b·y²), the reciprocal of dy/dt in the thinning law. -/
theorem deriv_of_thinning_time_function (y a b : ℝ) (hy : 0 < y) (ha : 0 < a) (hb : 0 < b) :
    deriv (fun y ↦ 1 / (b * y) - a / b ^ 2 * log (a + b / y)) y = (-1) / (a * y ^ 3 + b * y ^ 2) := by
  have hder : HasDerivAt (fun y ↦ 1 / (b * y) - a / b ^ 2 * log (a + b / y)) _ y :=
    ((hasDerivAt_const _ 1).fun_div ((hasDerivAt_id' _).const_mul b) (by positivity)).fun_sub (((((hasDerivAt_const _ b).fun_div (hasDerivAt_id' _) (by positivity)).const_add a).log (by positivity)).const_mul (a / b ^ 2))
  rw [hder.deriv]
  field_simp
  ring

/-- Per unit of thickness lost, the weighted sum lam²·x + (1 − lam)²·p of the single-drive times minus the combined time x·p/(x + p) equals (x + p) times the square of lam − p/(x + p). -/
theorem weighted_single_drive_times_minus_combined_time_eq_square (x p lam : ℝ) (hx : 0 < x) (hp : 0 < p) (hlam : 0 < lam) :
    lam ^ 2 * x + (1 - lam) ^ 2 * p - x * p / (x + p) = (x + p) * (lam - p / (x + p)) ^ 2 := by
  field_simp
  ring

end ThinningOfASpinningLiquidFilm
